import Mathlib

/-!
# Oxygen dichroism in germanium: bond populations, decay rate error and thermometer offset

Oxygen atoms sit on bonds in germanium, n1 of them on [111] bonds out of Nt in all, with the rest shared equally among the other three bond directions. Each absorbs in proportion to cos²θ, θ being the angle between polarisation and bond. The dichroism, absorption for polarisation along [111] minus that along [1 −1 0], decays exponentially during annealing. It is read as Aa at time 0 and as Ab at time 2·td, with independent errors of standard error sg.

The diffusivity D follows D = D₀ exp(−Et/T), where T is the true temperature and Et the activation energy divided by the Boltzmann constant. The thermometer shows Tt when the true temperature is Tt + dd. The Arrhenius plot shows ln D against the reciprocal of the indicated temperature.
-/

open Real

namespace OxygenDichroismInGermaniumBondPopulations

/-- The dichroism, in units of the absorption of one atom whose bond is parallel to the polarisation, is 4/3 times the excess of n1 over a quarter of all oxygen atoms. -/
theorem dichroism_proportional_to_excess_on_111_bonds (n1 Nt : ℝ) (hn1 : 0 < n1) (hNt : 0 < Nt) :
    n1 + (Nt - n1) / 9 - ((1 + 1) ^ 2 / 6 + ((-1) - 1) ^ 2 / 6 + ((-1) + 1) ^ 2 / 6) * (Nt - n1) / 3 = 4 / 3 * (n1 - Nt / 4) := by
  ring

/-- To first order in the reading errors, the variance of the decay rate ln(Aa/Ab)/(2·td) is sg²(1/Aa² + 1/Ab²)/(4·td²). -/
theorem decay_rate_variance_from_first_and_last_readings (Aa Ab sg td : ℝ) (hAa : 0 < Aa) (hAb : 0 < Ab) (hsg : 0 < sg) (htd : 0 < td) :
    sg ^ 2 * ((deriv (fun Aa ↦ log (Aa / Ab) / (2 * td)) Aa) ^ 2 + (deriv (fun Ab ↦ log (Aa / Ab) / (2 * td)) Ab) ^ 2) = sg ^ 2 * (1 / Aa ^ 2 + 1 / Ab ^ 2) / (4 * td ^ 2) := by
  have hder1 : HasDerivAt (fun Aa ↦ log (Aa / Ab) / (2 * td)) _ Aa :=
    (((hasDerivAt_id' _).div_const Ab).log (by positivity)).div_const (2 * td)
  have hder2 : HasDerivAt (fun Ab ↦ log (Aa / Ab) / (2 * td)) _ Ab :=
    (((hasDerivAt_const _ Aa).fun_div (hasDerivAt_id' _) (by positivity)).log (by positivity)).div_const (2 * td)
  rw [hder1.deriv, hder2.deriv]
  field_simp
  ring

/-- At a fixed indicated temperature Tt, the derivative of ln D with respect to the thermometer offset dd, taken at zero offset, is Et/Tt². -/
theorem log_diffusivity_sensitivity_to_thermometer_offset (Et Tt : ℝ) (hEt : 0 < Et) (hTt : 0 < Tt) (hne : Tt + 0 ≠ 0) :
    deriv (fun dd ↦ (-Et) / (Tt + dd)) 0 = Et / Tt ^ 2 := by
  have hder : HasDerivAt (fun dd ↦ (-Et) / (Tt + dd)) _ 0 :=
    (hasDerivAt_const _ (-Et)).fun_div ((hasDerivAt_id' _).const_add Tt) (by positivity)
  rw [hder.deriv]
  ring

/-- The value of ln D₀ read from the tangent to the Arrhenius plot at indicated temperature Tt has the derivative −Et/Tt² with respect to the thermometer offset dd, taken at zero offset. -/
theorem log_prefactor_sensitivity_to_thermometer_offset (Et Tt : ℝ) (hEt : 0 < Et) (hTt : 0 < Tt) (hne : Tt + 0 ≠ 0) (hne1 : (Tt + 0) ^ 2 ≠ 0) :
    deriv (fun dd ↦ (-Et) / (Tt + dd) + Tt * Et / (Tt + dd) ^ 2) 0 = (-Et) / Tt ^ 2 := by
  have hder : HasDerivAt (fun dd ↦ (-Et) / (Tt + dd) + Tt * Et / (Tt + dd) ^ 2) _ 0 :=
    ((hasDerivAt_const _ (-Et)).fun_div ((hasDerivAt_id' _).const_add Tt) (by positivity)).fun_add ((hasDerivAt_const _ (Tt * Et)).fun_div (((hasDerivAt_id' _).const_add Tt).fun_pow 2) (by positivity))
  rw [hder.deriv]
  field_simp
  ring

end OxygenDichroismInGermaniumBondPopulations
